import Mathlib

/-!
# Steady self-interstitial excess in a silicon membrane oxidized on one face

Oxidation injects a constant flux G of self-interstitials at the front face of a silicon membrane of fixed thickness L. They diffuse with uniform diffusivity D, without bulk loss or generation. Each face removes them in proportion to its excess concentration over equilibrium, with recombination velocity p at the front and q at the back. All five parameters are positive.

The steady profile is linear. With bs = qL/D, its face values are taken as given: the front excess is ufs = G(1 + bs)/(p(1 + bs) + q) and the back excess is ubs = ufs/(1 + bs). The effective velocity of the path through the silicon and the back surface is ks = 1/(1/q + L/D), and fs = ks/(p + ks) is the share of injected interstitials leaving through the back. Each derivative varies one of L, D, p, q, holding the other parameters fixed.
-/

open Real

namespace SteadySelfInterstitialExcessInA

/-- The front excess equals the injected flux divided by the sum of the front recombination velocity and the effective velocity of the back path, G/(p + ks). -/
theorem front_excess_eq_flux_div_total_velocity (L D p q G ks bs ufs : ℝ) (hL : 0 < L) (hD : 0 < D) (hp : 0 < p) (hq : 0 < q)
    (hG : 0 < G) (eks : ks = 1 / (1 / q + L / D)) (ebs : bs = q * L / D)
    (eufs : ufs = G * (1 + bs) / (p * (1 + bs) + q)) :
    ufs = G / (p + ks) := by
  subst eufs ebs eks
  field_simp

/-- The back excess equals the flux leaving through the back, fs·G, divided by the back recombination velocity q. -/
theorem back_excess_eq_back_flux_div_back_velocity (L D p q G ks fs bs ufs ubs : ℝ) (hL : 0 < L) (hD : 0 < D) (hp : 0 < p) (hq : 0 < q)
    (hG : 0 < G) (eks : ks = 1 / (1 / q + L / D)) (efs : fs = ks / (p + ks))
    (ebs : bs = q * L / D) (eufs : ufs = G * (1 + bs) / (p * (1 + bs) + q))
    (eubs : ubs = ufs / (1 + bs)) :
    ubs = fs * G / q := by
  subst eubs eufs ebs efs eks
  field_simp

/-- The recombination losses at the front and back faces add up to the injected flux. -/
theorem surface_losses_sum_to_injected_flux (L D p q G bs ufs ubs : ℝ) (hL : 0 < L) (hD : 0 < D) (hp : 0 < p) (hq : 0 < q)
    (hG : 0 < G) (ebs : bs = q * L / D) (eufs : ufs = G * (1 + bs) / (p * (1 + bs) + q))
    (eubs : ubs = ufs / (1 + bs)) :
    p * ufs + q * ubs = G := by
  subst eubs eufs ebs
  field_simp

/-- The derivative of the mean of the front and back excesses with respect to the thickness L is Gq(q − p)/(2D(p(1 + bs) + q)²). -/
theorem deriv_mean_excess_wrt_thickness (L D p q G bs : ℝ) (hL : 0 < L) (hD : 0 < D) (hp : 0 < p) (hq : 0 < q) (hG : 0 < G)
    (ebs : bs = q * L / D) :
    deriv (fun L ↦ (G * (1 + q * L / D) / (p * (1 + q * L / D) + q) + G * (1 + q * L / D) / (p * (1 + q * L / D) + q) / (1 + q * L / D)) / 2) L = G * q * (q - p) / (2 * D * (p * (1 + bs) + q) ^ 2) := by
  subst ebs
  have hder : HasDerivAt (fun L ↦ (G * (1 + q * L / D) / (p * (1 + q * L / D) + q) + G * (1 + q * L / D) / (p * (1 + q * L / D) + q) / (1 + q * L / D)) / 2) _ L :=
    (((((((hasDerivAt_id' _).const_mul q).div_const D).const_add 1).const_mul G).fun_div ((((((hasDerivAt_id' _).const_mul q).div_const D).const_add 1).const_mul p).add_const q) (by positivity)).fun_add (((((((hasDerivAt_id' _).const_mul q).div_const D).const_add 1).const_mul G).fun_div ((((((hasDerivAt_id' _).const_mul q).div_const D).const_add 1).const_mul p).add_const q) (by positivity)).fun_div ((((hasDerivAt_id' _).const_mul q).div_const D).const_add 1) (by positivity))).div_const 2
  rw [hder.deriv]
  field_simp
  ring

/-- The logarithmic derivative of the front excess with respect to the front recombination velocity, ∂ln ufs/∂ln p, is −(1 − fs). -/
theorem log_deriv_front_excess_wrt_front_velocity (L D p q G ks fs bs ufs : ℝ) (hL : 0 < L) (hD : 0 < D) (hp : 0 < p) (hq : 0 < q)
    (hG : 0 < G) (eks : ks = 1 / (1 / q + L / D)) (efs : fs = ks / (p + ks))
    (ebs : bs = q * L / D) (eufs : ufs = G * (1 + bs) / (p * (1 + bs) + q)) :
    p * deriv (fun p ↦ G * (1 + q * L / D) / (p * (1 + q * L / D) + q)) p / ufs = -(1 - fs) := by
  subst eufs ebs efs eks
  have hder : HasDerivAt (fun p ↦ G * (1 + q * L / D) / (p * (1 + q * L / D) + q)) _ p :=
    (hasDerivAt_const _ (G * (1 + q * L / D))).fun_div (((hasDerivAt_id' _).mul_const (1 + q * L / D)).add_const q) (by positivity)
  rw [hder.deriv]
  field_simp
  ring

/-- The logarithmic derivative of the back excess with respect to the front recombination velocity, ∂ln ubs/∂ln p, is −(1 − fs). -/
theorem log_deriv_back_excess_wrt_front_velocity (L D p q G ks fs bs ufs ubs : ℝ) (hL : 0 < L) (hD : 0 < D) (hp : 0 < p) (hq : 0 < q)
    (hG : 0 < G) (eks : ks = 1 / (1 / q + L / D)) (efs : fs = ks / (p + ks))
    (ebs : bs = q * L / D) (eufs : ufs = G * (1 + bs) / (p * (1 + bs) + q))
    (eubs : ubs = ufs / (1 + bs)) :
    p * deriv (fun p ↦ G * (1 + q * L / D) / (p * (1 + q * L / D) + q) / (1 + q * L / D)) p / ubs = -(1 - fs) := by
  subst eubs eufs ebs efs eks
  have hder : HasDerivAt (fun p ↦ G * (1 + q * L / D) / (p * (1 + q * L / D) + q) / (1 + q * L / D)) _ p :=
    ((hasDerivAt_const _ (G * (1 + q * L / D))).fun_div (((hasDerivAt_id' _).mul_const (1 + q * L / D)).add_const q) (by positivity)).div_const (1 + q * L / D)
  rw [hder.deriv]
  field_simp
  ring

/-- The logarithmic derivative of the front excess with respect to the back recombination velocity, ∂ln ufs/∂ln q, is −fs/(1 + bs). -/
theorem log_deriv_front_excess_wrt_back_velocity (L D p q G bs ks fs ufs : ℝ) (hL : 0 < L) (hD : 0 < D) (hp : 0 < p) (hq : 0 < q)
    (hG : 0 < G) (ebs : bs = q * L / D) (eks : ks = 1 / (1 / q + L / D))
    (efs : fs = ks / (p + ks)) (eufs : ufs = G * (1 + bs) / (p * (1 + bs) + q)) :
    q * deriv (fun q ↦ G * (1 + q * L / D) / (p * (1 + q * L / D) + q)) q / ufs = (-fs) / (1 + bs) := by
  subst eufs efs eks ebs
  have hder : HasDerivAt (fun q ↦ G * (1 + q * L / D) / (p * (1 + q * L / D) + q)) _ q :=
    (((((hasDerivAt_id' _).mul_const L).div_const D).const_add 1).const_mul G).fun_div ((((((hasDerivAt_id' _).mul_const L).div_const D).const_add 1).const_mul p).fun_add (hasDerivAt_id' _)) (by positivity)
  rw [hder.deriv]
  field_simp
  ring

/-- The logarithmic derivative of the back excess with respect to the back recombination velocity, ∂ln ubs/∂ln q, is −(fs + bs)/(1 + bs). -/
theorem log_deriv_back_excess_wrt_back_velocity (L D p q G bs ks fs ufs ubs : ℝ) (hL : 0 < L) (hD : 0 < D) (hp : 0 < p) (hq : 0 < q)
    (hG : 0 < G) (ebs : bs = q * L / D) (eks : ks = 1 / (1 / q + L / D))
    (efs : fs = ks / (p + ks)) (eufs : ufs = G * (1 + bs) / (p * (1 + bs) + q))
    (eubs : ubs = ufs / (1 + bs)) :
    q * deriv (fun q ↦ G * (1 + q * L / D) / (p * (1 + q * L / D) + q) / (1 + q * L / D)) q / ubs = (-(fs + bs)) / (1 + bs) := by
  subst eubs eufs efs eks ebs
  have hder : HasDerivAt (fun q ↦ G * (1 + q * L / D) / (p * (1 + q * L / D) + q) / (1 + q * L / D)) _ q :=
    ((((((hasDerivAt_id' _).mul_const L).div_const D).const_add 1).const_mul G).fun_div ((((((hasDerivAt_id' _).mul_const L).div_const D).const_add 1).const_mul p).fun_add (hasDerivAt_id' _)) (by positivity)).fun_div ((((hasDerivAt_id' _).mul_const L).div_const D).const_add 1) (by positivity)
  rw [hder.deriv]
  field_simp
  ring

/-- The logarithmic derivative of the front excess with respect to the thickness, ∂ln ufs/∂ln L, is fs·bs/(1 + bs). -/
theorem log_deriv_front_excess_wrt_thickness (L D p q G bs ks fs ufs : ℝ) (hL : 0 < L) (hD : 0 < D) (hp : 0 < p) (hq : 0 < q)
    (hG : 0 < G) (ebs : bs = q * L / D) (eks : ks = 1 / (1 / q + L / D))
    (efs : fs = ks / (p + ks)) (eufs : ufs = G * (1 + bs) / (p * (1 + bs) + q)) :
    L * deriv (fun L ↦ G * (1 + q * L / D) / (p * (1 + q * L / D) + q)) L / ufs = fs * bs / (1 + bs) := by
  subst eufs efs eks ebs
  have hder : HasDerivAt (fun L ↦ G * (1 + q * L / D) / (p * (1 + q * L / D) + q)) _ L :=
    (((((hasDerivAt_id' _).const_mul q).div_const D).const_add 1).const_mul G).fun_div ((((((hasDerivAt_id' _).const_mul q).div_const D).const_add 1).const_mul p).add_const q) (by positivity)
  rw [hder.deriv]
  field_simp
  ring

/-- The logarithmic derivative of the back excess with respect to the thickness, ∂ln ubs/∂ln L, is −(1 − fs)·bs/(1 + bs). -/
theorem log_deriv_back_excess_wrt_thickness (L D p q G bs ks fs ufs ubs : ℝ) (hL : 0 < L) (hD : 0 < D) (hp : 0 < p) (hq : 0 < q)
    (hG : 0 < G) (ebs : bs = q * L / D) (eks : ks = 1 / (1 / q + L / D))
    (efs : fs = ks / (p + ks)) (eufs : ufs = G * (1 + bs) / (p * (1 + bs) + q))
    (eubs : ubs = ufs / (1 + bs)) :
    L * deriv (fun L ↦ G * (1 + q * L / D) / (p * (1 + q * L / D) + q) / (1 + q * L / D)) L / ubs = (-(1 - fs)) * bs / (1 + bs) := by
  subst eubs eufs efs eks ebs
  have hder : HasDerivAt (fun L ↦ G * (1 + q * L / D) / (p * (1 + q * L / D) + q) / (1 + q * L / D)) _ L :=
    ((((((hasDerivAt_id' _).const_mul q).div_const D).const_add 1).const_mul G).fun_div ((((((hasDerivAt_id' _).const_mul q).div_const D).const_add 1).const_mul p).add_const q) (by positivity)).fun_div ((((hasDerivAt_id' _).const_mul q).div_const D).const_add 1) (by positivity)
  rw [hder.deriv]
  field_simp
  ring

/-- The logarithmic derivative of the front excess with respect to the interstitial diffusivity, ∂ln ufs/∂ln D, is −fs·bs/(1 + bs). -/
theorem log_deriv_front_excess_wrt_diffusivity (L D p q G bs ks fs ufs : ℝ) (hL : 0 < L) (hD : 0 < D) (hp : 0 < p) (hq : 0 < q)
    (hG : 0 < G) (ebs : bs = q * L / D) (eks : ks = 1 / (1 / q + L / D))
    (efs : fs = ks / (p + ks)) (eufs : ufs = G * (1 + bs) / (p * (1 + bs) + q)) :
    D * deriv (fun D ↦ G * (1 + q * L / D) / (p * (1 + q * L / D) + q)) D / ufs = (-fs) * bs / (1 + bs) := by
  subst eufs efs eks ebs
  have hder : HasDerivAt (fun D ↦ G * (1 + q * L / D) / (p * (1 + q * L / D) + q)) _ D :=
    ((((hasDerivAt_const _ (q * L)).fun_div (hasDerivAt_id' _) (by positivity)).const_add 1).const_mul G).fun_div (((((hasDerivAt_const _ (q * L)).fun_div (hasDerivAt_id' _) (by positivity)).const_add 1).const_mul p).add_const q) (by positivity)
  rw [hder.deriv]
  field_simp
  ring

/-- The logarithmic derivative of the back excess with respect to the interstitial diffusivity, ∂ln ubs/∂ln D, is (1 − fs)·bs/(1 + bs). -/
theorem log_deriv_back_excess_wrt_diffusivity (L D p q G bs ks fs ufs ubs : ℝ) (hL : 0 < L) (hD : 0 < D) (hp : 0 < p) (hq : 0 < q)
    (hG : 0 < G) (ebs : bs = q * L / D) (eks : ks = 1 / (1 / q + L / D))
    (efs : fs = ks / (p + ks)) (eufs : ufs = G * (1 + bs) / (p * (1 + bs) + q))
    (eubs : ubs = ufs / (1 + bs)) :
    D * deriv (fun D ↦ G * (1 + q * L / D) / (p * (1 + q * L / D) + q) / (1 + q * L / D)) D / ubs = (1 - fs) * bs / (1 + bs) := by
  subst eubs eufs efs eks ebs
  have hder : HasDerivAt (fun D ↦ G * (1 + q * L / D) / (p * (1 + q * L / D) + q) / (1 + q * L / D)) _ D :=
    (((((hasDerivAt_const _ (q * L)).fun_div (hasDerivAt_id' _) (by positivity)).const_add 1).const_mul G).fun_div (((((hasDerivAt_const _ (q * L)).fun_div (hasDerivAt_id' _) (by positivity)).const_add 1).const_mul p).add_const q) (by positivity)).fun_div (((hasDerivAt_const _ (q * L)).fun_div (hasDerivAt_id' _) (by positivity)).const_add 1) (by positivity)
  rw [hder.deriv]
  field_simp
  ring

end SteadySelfInterstitialExcessInA
